import Mathlib

/-!
# Avalanche current in a diode on an isolated capacitance

An avalanche diode discharges an isolated constant capacitance C, with no recharge current. The excess voltage V is the reverse bias on C minus the breakdown voltage, and the avalanche current I lowers it: C·dV/dt = −I. Without resistance the current obeys dI/dt = b·V·I, with constant growth coefficient b. In this case It and Vt are the current and excess voltage at time t, tp is the time of the current peak, V1 is the magnitude of the final excess voltage, which is negative, and th = b·V1·(t − tp)/2.

With a constant resistance Rs, the current obeys dI/dt = b·(V − Rs·I)·I. Here y is the excess voltage on C, Ir is the current at y, V0 and i0 are the initial excess voltage and current, and kk = b·C·Rs.
-/

open Real

namespace AvalancheCurrentInADiodeOn

/-- Without resistance, the current pulse b·C·V1²/(2·cosh² th) and the excess voltage −V1·tanh th satisfy the growth law dI/dt = b·V·I at any time t > 0. -/
theorem current_pulse_satisfies_growth_law (b C V1 t tp th It Vt : ℝ) (hb : 0 < b) (hC : 0 < C) (hV1 : 0 < V1) (ht : 0 < t)
    (htp : 0 < tp) (eth : th = b * V1 * (t - tp) / 2)
    (eIt : It = b * C * V1 ^ 2 / (2 * (cosh th) ^ 2)) (eVt : Vt = (-V1) * tanh th) :
    deriv (fun t ↦ b * C * V1 ^ 2 / (2 * (cosh (b * V1 * (t - tp) / 2)) ^ 2)) t = b * Vt * It := by
  subst eVt eIt eth
  have hder : HasDerivAt (fun t ↦ b * C * V1 ^ 2 / (2 * (cosh (b * V1 * (t - tp) / 2)) ^ 2)) _ t :=
    (hasDerivAt_const _ (b * C * V1 ^ 2)).fun_div ((((((hasDerivAt_id' _).sub_const tp).const_mul (b * V1)).div_const 2).cosh.fun_pow 2).const_mul 2) (by positivity)
  rw [hder.deriv]
  simp only [Real.sinh_eq, Real.cosh_eq, Real.tanh_eq_sinh_div_cosh]
  field_simp
  ring

/-- With resistance, the stated current as a function of the excess voltage y satisfies dI/dy = −b·C·(y − Rs·I) at any y above breakdown (y > 0). -/
theorem resistive_orbit_satisfies_slope_equation (b C V0 Rs i0 y kk Ir : ℝ) (hb : 0 < b) (hC : 0 < C) (hV0 : 0 < V0) (hRs : 0 < Rs)
    (hi0 : 0 < i0) (hy : 0 < y) (ekk : kk = b * C * Rs)
    (eIr : Ir = y / Rs + 1 / (kk * Rs) - (V0 / Rs + 1 / (kk * Rs) - i0) * exp (kk * (y - V0))) :
    deriv (fun y ↦ y / Rs + 1 / (b * C * Rs * Rs) - (V0 / Rs + 1 / (b * C * Rs * Rs) - i0) * exp (b * C * Rs * (y - V0))) y = (-b) * C * (y - Rs * Ir) := by
  subst eIr ekk
  have hder : HasDerivAt (fun y ↦ y / Rs + 1 / (b * C * Rs * Rs) - (V0 / Rs + 1 / (b * C * Rs * Rs) - i0) * exp (b * C * Rs * (y - V0))) _ y :=
    (((hasDerivAt_id' _).div_const Rs).add_const (1 / (b * C * Rs * Rs))).fun_sub ((((hasDerivAt_id' _).sub_const V0).const_mul (b * C * Rs)).exp.const_mul (V0 / Rs + 1 / (b * C * Rs * Rs) - i0))
  rw [hder.deriv]
  field_simp
  ring

/-- With resistance, the same current function takes the value i0 at the initial excess voltage V0. -/
theorem resistive_orbit_starts_at_initial_current (b C V0 Rs i0 : ℝ) (hb : 0 < b) (hC : 0 < C) (hV0 : 0 < V0) (hRs : 0 < Rs) (hi0 : 0 < i0) :
    V0 / Rs + 1 / (b * C * Rs * Rs) - (V0 / Rs + 1 / (b * C * Rs * Rs) - i0) * exp (b * C * Rs * (V0 - V0)) = i0 := by
  norm_num

end AvalancheCurrentInADiodeOn
